import Mathlib

/-!
# Screened Coulomb repulsion and phonon exchange in the Bardeen–Pines interaction

In a jellium metal, a degenerate free-electron gas screens quasi-statically and locally, and the ions form a uniform cold fluid without stress of its own. The response is linear and units are Gaussian. For the electron gas, m1 is the electron mass, E1 the Fermi energy and nE the electron density; hb is ħ. Two test electrons interact at wavenumber q and angular frequency w; k is the Thomas–Fermi wavenumber and ee the elementary charge. The ions have charge Zs·ee, mass Ms and number density ns. Om2s is the squared ionic plasma frequency, wq2s the squared phonon frequency and wqs the phonon frequency. The Fourier components vss and Vs are the Coulomb repulsion screened by electrons alone and the Bardeen–Pines interaction. As is the screened coupling of an electron to the ion displacement amplitude, vol the box volume and g2s the squared electron–phonon coupling constant.
-/

open Real

namespace ScreenedCoulombRepulsionAndPhononExchange

/-- The derivative of the free-electron density with respect to the Fermi energy is 3/2 times the density divided by the Fermi energy. -/
theorem deriv_electron_density_fermi_energy (hb m1 E1 nE : ℝ) (hhb : 0 < hb) (hm1 : 0 < m1) (hE1 : 0 < E1)
    (enE : nE = (√(2 * m1 * E1)) ^ 3 / (3 * π ^ 2 * hb ^ 3)) :
    deriv (fun E1 ↦ (√(2 * m1 * E1)) ^ 3 / (3 * π ^ 2 * hb ^ 3)) E1 = 3 * nE / (2 * E1) := by
  subst enE
  have hder : HasDerivAt (fun E1 ↦ (√(2 * m1 * E1)) ^ 3 / (3 * π ^ 2 * hb ^ 3)) _ E1 :=
    ((((hasDerivAt_id' _).const_mul (2 * m1)).sqrt (by positivity)).fun_pow 3).div_const (3 * π ^ 2 * hb ^ 3)
  rw [hder.deriv]
  grind

/-- Away from the phonon resonance, the bare Coulomb interaction divided by the dielectric function 1 + k²/q² − Om2s/w² equals the Bardeen–Pines interaction. -/
theorem coulomb_over_dielectric_eq_bardeen_pines (q k w ee Zs Ms ns Om2s vss wq2s Vs : ℝ) (hq : 0 < q) (hk : 0 < k) (hw : 0 < w)
    (hee : 0 < ee) (hZs : 0 < Zs) (hMs : 0 < Ms) (hns : 0 < ns) (hne : w ^ 2 - wq2s ≠ 0)
    (hne1 : q ^ 2 * (1 + k ^ 2 / q ^ 2 - Om2s / w ^ 2) ≠ 0)
    (eOm2s : Om2s = 4 * π * ns * Zs ^ 2 * ee ^ 2 / Ms)
    (evss : vss = 4 * π * ee ^ 2 / (q ^ 2 + k ^ 2))
    (ewq2s : wq2s = Om2s * q ^ 2 / (q ^ 2 + k ^ 2)) (eVs : Vs = vss * w ^ 2 / (w ^ 2 - wq2s)) :
    4 * π * ee ^ 2 / (q ^ 2 * (1 + k ^ 2 / q ^ 2 - Om2s / w ^ 2)) = Vs := by
  subst eVs ewq2s evss eOm2s
  field_simp

/-- For a unit charge-density component screened by the electronic charge −k²/(q² + k²), the electrostatic term and the electrons' kinetic term add up to 1/(q² + k²), apart from a common prefactor of the energy. -/
theorem screened_energy_of_unit_charge_component (q k : ℝ) (hq : 0 < q) (hk : 0 < k) :
    (1 + (-k ^ 2) / (q ^ 2 + k ^ 2)) ^ 2 / q ^ 2 + ((-k ^ 2) / (q ^ 2 + k ^ 2)) ^ 2 / k ^ 2 = 1 / (q ^ 2 + k ^ 2) := by
  field_simp
  ring

/-- Away from the phonon resonance, the screened Coulomb repulsion plus the phonon-exchange term with two screened vertices equals the Bardeen–Pines interaction. -/
theorem screened_coulomb_add_phonon_exchange_eq_bardeen_pines (q k w ee Zs Ms ns As vss Om2s wq2s Vs : ℝ) (hq : 0 < q) (hk : 0 < k) (hw : 0 < w)
    (hee : 0 < ee) (hZs : 0 < Zs) (hMs : 0 < Ms) (hns : 0 < ns) (hne : w ^ 2 - wq2s ≠ 0)
    (hne1 : Ms * ns * (w ^ 2 - wq2s) ≠ 0)
    (eAs : As = 4 * π * Zs * ee ^ 2 * ns * q / (q ^ 2 + k ^ 2))
    (evss : vss = 4 * π * ee ^ 2 / (q ^ 2 + k ^ 2))
    (eOm2s : Om2s = 4 * π * ns * Zs ^ 2 * ee ^ 2 / Ms)
    (ewq2s : wq2s = Om2s * q ^ 2 / (q ^ 2 + k ^ 2)) (eVs : Vs = vss * w ^ 2 / (w ^ 2 - wq2s)) :
    vss + As ^ 2 / (Ms * ns * (w ^ 2 - wq2s)) = Vs := by
  subst eVs ewq2s eOm2s evss eAs
  grind

/-- The squared electron–phonon coupling constant equals the screened Coulomb repulsion times the phonon energy, divided by twice the box volume. -/
theorem phonon_coupling_sq_eq_screened_coulomb_mul_phonon_energy (q k ee Zs Ms ns vol hb As Om2s wq2s wqs g2s vss : ℝ) (hq : 0 < q) (hk : 0 < k)
    (hee : 0 < ee) (hZs : 0 < Zs) (hMs : 0 < Ms) (hns : 0 < ns) (hvol : 0 < vol)
    (hhb : 0 < hb) (eAs : As = 4 * π * Zs * ee ^ 2 * ns * q / (q ^ 2 + k ^ 2))
    (eOm2s : Om2s = 4 * π * ns * Zs ^ 2 * ee ^ 2 / Ms)
    (ewq2s : wq2s = Om2s * q ^ 2 / (q ^ 2 + k ^ 2)) (ewqs : wqs = √wq2s)
    (eg2s : g2s = As ^ 2 * hb / (2 * Ms * ns * vol * wqs))
    (evss : vss = 4 * π * ee ^ 2 / (q ^ 2 + k ^ 2)) :
    g2s = vss * hb * wqs / (2 * vol) := by
  subst evss eg2s ewqs ewq2s eOm2s eAs
  grind

end ScreenedCoulombRepulsionAndPhononExchange
